import Mathlib

/-!
# Biaxial modulus and mismatch strain of a film from the curvature of a silicon (111) wafer

A film is bonded to a silicon (111) wafer. Both are linear elastic, deflections are small, and forces and moments balance.

The wafer's cubic elastic constants are c11, c12, c44, and Kb = c11+2·c12. Per unit in-plane strain, en is its normal strain, and dd and oo1 are its diagonal and off-diagonal stresses in cubic axes.

The film-to-wafer ratios of thickness and biaxial modulus are y and r. The mismatch strain s is the film's strain on a flat, unstrained wafer. Both ebar and x denote the depth-averaged film strain, positive in tension; kap and k1 denote curvature times wafer thickness, positive with the film side concave. Dn = 1+4ry+6ry²+4ry³+r²y⁴.

The modulus ratio inferred from k1, x and y is fm = p1/y, where p1 = k1/q1 and q1 = 6(1+y)x−k1·y². Finally, G1 = 1+p1·y².
-/

open Real

namespace BiaxialModulusAndMismatchStrainOf

/-- For the normal strain en = (4·c44 − 2·Kb)/(Kb + 4·c44) per unit in-plane strain, the stresses satisfy dd = −2·oo1, so the normal stress dd + 2·oo1 vanishes. -/
theorem wafer_normal_stress_vanishes (c11 c12 c44 Kb en dd oo1 : ℝ) (hc11 : 0 < c11) (hc12 : 0 < c12) (hc44 : 0 < c44)
    (eKb : Kb = c11 + 2 * c12) (een : en = (4 * c44 - 2 * Kb) / (Kb + 4 * c44))
    (edd : dd = Kb * (2 + en) / 3) (eoo1 : oo1 = 2 * c44 * (en - 1) / 3) :
    dd = (-2) * oo1 := by
  subst eoo1 edd een eKb
  field_simp
  ring

/-- For en = (4·c44 − 2·Kb)/(Kb + 4·c44), the in-plane stress per unit in-plane strain, dd − oo1, which is the wafer's biaxial modulus, equals 6·c44·Kb/(Kb + 4·c44). -/
theorem wafer_biaxial_modulus_111 (c11 c12 c44 Kb en dd oo1 : ℝ) (hc11 : 0 < c11) (hc12 : 0 < c12) (hc44 : 0 < c44)
    (eKb : Kb = c11 + 2 * c12) (een : en = (4 * c44 - 2 * Kb) / (Kb + 4 * c44))
    (edd : dd = Kb * (2 + en) / 3) (eoo1 : oo1 = 2 * c44 * (en - 1) / 3) :
    dd - oo1 = 6 * c44 * Kb / (Kb + 4 * c44) := by
  subst eoo1 edd een eKb
  field_simp
  ring

/-- With mean film strain ebar = s(1 + ry³)/Dn and scaled curvature kap = 6sry(1 + y)/Dn, the mismatch strain s equals ebar·(1 + ry) + kap·(1 + y)/2. -/
theorem mismatch_strain_from_mean_strain_and_curvature (y r s Dn ebar kap : ℝ) (hy : 0 < y) (hr : 0 < r) (hs : 0 < s)
    (eDn : Dn = 1 + 4 * r * y + 6 * r * y ^ 2 + 4 * r * y ^ 3 + r ^ 2 * y ^ 4)
    (eebar : ebar = s * (1 + r * y ^ 3) / Dn) (ekap : kap = 6 * s * r * y * (1 + y) / Dn) :
    ebar * (1 + r * y) + kap * (1 + y) / 2 = s := by
  subst ekap eebar eDn
  field_simp
  ring

/-- With mean film strain ebar = s(1 + ry³)/Dn and scaled curvature kap = 6sry(1 + y)/Dn, the modulus ratio r equals kap/(y·(6(1 + y)·ebar − kap·y²)), provided this denominator is nonzero. -/
theorem modulus_ratio_from_mean_strain_and_curvature (y r s Dn ebar kap : ℝ) (hy : 0 < y) (hr : 0 < r) (hs : 0 < s)
    (hne : y * (6 * (1 + y) * ebar - kap * y ^ 2) ≠ 0)
    (eDn : Dn = 1 + 4 * r * y + 6 * r * y ^ 2 + 4 * r * y ^ 3 + r ^ 2 * y ^ 4)
    (eebar : ebar = s * (1 + r * y ^ 3) / Dn) (ekap : kap = 6 * s * r * y * (1 + y) / Dn) :
    kap / (y * (6 * (1 + y) * ebar - kap * y ^ 2)) = r := by
  subst ekap eebar eDn
  field_simp
  ring

/-- At fixed mean film strain x and thickness ratio y, the inferred modulus ratio fm, as a function of the scaled curvature k1, satisfies k1·(∂fm/∂k1)/fm = G1. -/
theorem modulus_ratio_relative_sensitivity_to_scaled_curvature (y k1 x q1 p1 G1 fm : ℝ) (hy : 0 < y) (hk1 : 0 < k1) (hx : 0 < x) (hne : q1 ≠ 0)
    (hne1 : fm ≠ 0) (hne2 : 6 * (1 + y) * x - k1 * y ^ 2 ≠ 0)
    (eq1 : q1 = 6 * (1 + y) * x - k1 * y ^ 2) (ep1 : p1 = k1 / q1)
    (eG1 : G1 = 1 + p1 * y ^ 2) (efm : fm = p1 / y) :
    k1 * deriv (fun k1 ↦ k1 / (6 * (1 + y) * x - k1 * y ^ 2) / y) k1 / fm = G1 := by
  subst efm eG1 ep1 eq1
  have hder : HasDerivAt (fun k1 ↦ k1 / (6 * (1 + y) * x - k1 * y ^ 2) / y) _ k1 :=
    ((hasDerivAt_id' _).fun_div (((hasDerivAt_id' _).mul_const (y ^ 2)).const_sub (6 * (1 + y) * x)) hne2).div_const y
  rw [hder.deriv]
  field_simp
  ring

/-- At fixed scaled curvature k1 and thickness ratio y, the inferred modulus ratio fm, as a function of the mean film strain x, satisfies x·(∂fm/∂x)/fm = −G1. -/
theorem modulus_ratio_relative_sensitivity_to_mean_strain (y k1 x q1 p1 G1 fm : ℝ) (hy : 0 < y) (hk1 : 0 < k1) (hx : 0 < x) (hne : q1 ≠ 0)
    (hne1 : fm ≠ 0) (hne2 : 6 * (1 + y) * x - k1 * y ^ 2 ≠ 0)
    (eq1 : q1 = 6 * (1 + y) * x - k1 * y ^ 2) (ep1 : p1 = k1 / q1)
    (eG1 : G1 = 1 + p1 * y ^ 2) (efm : fm = p1 / y) :
    x * deriv (fun x ↦ k1 / (6 * (1 + y) * x - k1 * y ^ 2) / y) x / fm = -G1 := by
  subst efm eG1 ep1 eq1
  have hder : HasDerivAt (fun x ↦ k1 / (6 * (1 + y) * x - k1 * y ^ 2) / y) _ x :=
    ((hasDerivAt_const _ k1).fun_div (((hasDerivAt_id' _).const_mul (6 * (1 + y))).sub_const (k1 * y ^ 2)) hne2).div_const y
  rw [hder.deriv]
  grind

/-- At fixed k1 and y, the inferred mismatch strain x(1 + p1) + k1(1 + y)/2, with p1 = k1/(6(1 + y)x − k1·y²) varying with x, has derivative 1 − p1²y² with respect to the mean film strain x. -/
theorem mismatch_strain_derivative_wrt_mean_strain (y k1 x q1 p1 : ℝ) (hy : 0 < y) (hk1 : 0 < k1) (hx : 0 < x) (hne : q1 ≠ 0)
    (hne1 : 6 * (1 + y) * x - k1 * y ^ 2 ≠ 0) (eq1 : q1 = 6 * (1 + y) * x - k1 * y ^ 2)
    (ep1 : p1 = k1 / q1) :
    deriv (fun x ↦ x * (1 + k1 / (6 * (1 + y) * x - k1 * y ^ 2)) + k1 * (1 + y) / 2) x = 1 - p1 ^ 2 * y ^ 2 := by
  subst ep1 eq1
  have hder : HasDerivAt (fun x ↦ x * (1 + k1 / (6 * (1 + y) * x - k1 * y ^ 2)) + k1 * (1 + y) / 2) _ x :=
    ((hasDerivAt_id' _).fun_mul (((hasDerivAt_const _ k1).fun_div (((hasDerivAt_id' _).const_mul (6 * (1 + y))).sub_const (k1 * y ^ 2)) hne1).const_add 1)).add_const (k1 * (1 + y) / 2)
  rw [hder.deriv]
  field_simp
  ring

end BiaxialModulusAndMismatchStrainOf
